import Mathlib

/-!
# Output admittance of a self-heating field-effect transistor

A field-effect transistor heats itself. Its drain current follows drain voltage and one channel temperature without delay; all power becomes heat, the temperature responds linearly, and signals are small. At the bias point, Vs > 0 is the drain voltage, Js > 0 the drain current, gs > 0 the derivative of current with respect to voltage at fixed temperature, and ax (either sign) its derivative with respect to temperature at fixed voltage. With thermal impedance zr, the output admittance is Y = (gs + ax·zr·Js)/(1 − ax·zr·Vs). The impedance is complex in general; the theorems take zr real. At zero frequency it equals the thermal resistance Rs > 0, and Y is the static conductance G₀. For a single thermal node, the susceptance is (gs − G₀)·x/(1 + x²), where x is frequency divided by the admittance's corner frequency.
-/

open Real

namespace OutputAdmittanceOfASelfHeating

/-- For a real thermal impedance zr with 1 − ax·zr·Vs ≠ 0, the output admittance exceeds the isothermal conductance gs by the signed amount ax·zr·(Js + gs·Vs)/(1 − ax·zr·Vs). -/
theorem thermal_part_of_admittance (gs Js Vs ax zr : ℝ) (hgs : 0 < gs) (hJs : 0 < Js) (hVs : 0 < Vs)
    (hne : 1 - ax * zr * Vs ≠ 0) :
    (gs + ax * zr * Js) / (1 - ax * zr * Vs) - gs = ax * zr * (Js + gs * Vs) / (1 - ax * zr * Vs) := by
  field_simp
  ring

/-- The isothermal conductance gs minus the static conductance G₀ = (gs + ax·Rs·Js)/(1 − ax·Rs·Vs) equals −ax·Rs·(Js + gs·Vs)/(1 − ax·Rs·Vs), provided the denominator is nonzero. -/
theorem isothermal_minus_static_conductance (gs Js Vs Rs ax : ℝ) (hgs : 0 < gs) (hJs : 0 < Js) (hVs : 0 < Vs) (hRs : 0 < Rs)
    (hne : 1 - ax * Rs * Vs ≠ 0) :
    gs - (gs + ax * Rs * Js) / (1 - ax * Rs * Vs) = (-ax) * Rs * (Js + gs * Vs) / (1 - ax * Rs * Vs) := by
  field_simp
  ring

/-- At a positive normalised frequency x, the shape factor x/(1 + x²) of the susceptance has the derivative (1 − x²)/(1 + x²)² with respect to x. -/
theorem derivative_of_susceptance_shape (x : ℝ) (hx : 0 < x) :
    deriv (fun x ↦ x / (1 + x ^ 2)) x = (1 - x ^ 2) / (1 + x ^ 2) ^ 2 := by
  have hder : HasDerivAt (fun x ↦ x / (1 + x ^ 2)) _ x :=
    (hasDerivAt_id' _).fun_div (((hasDerivAt_id' _).fun_pow 2).const_add 1) (by positivity)
  rw [hder.deriv]
  ring

/-- A real thermal impedance is recovered from the output admittance Y as zr = (Y − gs)/[ax·(Js + Vs·Y)], provided this denominator and 1 − ax·zr·Vs are nonzero. -/
theorem thermal_impedance_from_admittance (gs Js Vs ax zr : ℝ) (hgs : 0 < gs) (hJs : 0 < Js) (hVs : 0 < Vs)
    (hne : ax * (Js + Vs * (gs + ax * zr * Js) / (1 - ax * zr * Vs)) ≠ 0)
    (hne1 : 1 - ax * zr * Vs ≠ 0) :
    ((gs + ax * zr * Js) / (1 - ax * zr * Vs) - gs) / (ax * (Js + Vs * (gs + ax * zr * Js) / (1 - ax * zr * Vs))) = zr := by
  grind

/-- For a real thermal impedance zr with 1 − ax·zr·Vs ≠ 0, the power amplitude per unit voltage amplitude, Js + Vs·Y, equals its isothermal value Js + gs·Vs divided by 1 − ax·zr·Vs. -/
theorem power_amplitude_per_voltage_amplitude (gs Js Vs ax zr : ℝ) (hgs : 0 < gs) (hJs : 0 < Js) (hVs : 0 < Vs)
    (hne : 1 - ax * zr * Vs ≠ 0) :
    Js + Vs * (gs + ax * zr * Js) / (1 - ax * zr * Vs) = (Js + gs * Vs) / (1 - ax * zr * Vs) := by
  grind

end OutputAdmittanceOfASelfHeating
